import Mathlib

/-!
# Stress profile in a metal line blocked at both ends under alternating current

A current drives atoms along a one-dimensional aluminium line of length b, with ends at x = 0 and x = b that no atom can cross. The hydrostatic stress σ, positive in tension, obeys ∂σ/∂t = κ ∂²σ/∂x² with constant stress diffusivity κ. The atomic flux is proportional to ∂σ/∂x + g, where g is the uniform driving gradient of the electron wind, so a blocked end requires −∂σ/∂x = g.

For g = G cos ωt, the complex stress amplitude divided by G is

F(x) = sinh(q(b/2 − x)) / (q cosh(qb/2)),

where q is the spatial decay constant, with q² = iω/κ. The blocking condition then reads −dF/dx = 1. The theorems treat this expression with q taken as a positive real number in place of the complex value.
-/

open Real

namespace StressProfileInAMetalLine

/-- For real q > 0 and line length b > 0, the profile F satisfies the blocking condition −dF/dx = 1 at the end x = 0. -/
theorem profile_satisfies_blocking_condition_at_near_end (q b : ℝ) (hq : 0 < q) (hb : 0 < b) :
    -deriv (fun x ↦ sinh (q * (b / 2 - x)) / (q * cosh (q * b / 2))) 0 = 1 := by
  have hder : HasDerivAt (fun x ↦ sinh (q * (b / 2 - x)) / (q * cosh (q * b / 2))) _ 0 :=
    (((hasDerivAt_id' _).const_sub (b / 2)).const_mul q).sinh.div_const (q * cosh (q * b / 2))
  rw [hder.deriv]
  field_simp
  ring

/-- For real q > 0 and line length b > 0, the profile F satisfies the blocking condition −dF/dx = 1 at the end x = b. -/
theorem profile_satisfies_blocking_condition_at_far_end (q b : ℝ) (hq : 0 < q) (hb : 0 < b) :
    -deriv (fun x ↦ sinh (q * (b / 2 - x)) / (q * cosh (q * b / 2))) b = 1 := by
  have hder : HasDerivAt (fun x ↦ sinh (q * (b / 2 - x)) / (q * cosh (q * b / 2))) _ b :=
    (((hasDerivAt_id' _).const_sub (b / 2)).const_mul q).sinh.div_const (q * cosh (q * b / 2))
  rw [hder.deriv]
  simp only [Real.sinh_eq, Real.cosh_eq, Real.tanh_eq_sinh_div_cosh]
  field_simp
  ring

end StressProfileInAMetalLine
